import Mathlib

/-!
# Elmore delay and read signal of a resistively loaded MRAM bit line

An MRAM cell, modelled as a fixed linear resistor of resistance rb, connects an ideal source line to one end of a bit line. The bit line has total resistance r and total capacitance cc, both uniformly distributed. An amplifier with resistive input rl to ground and no input capacitance sits at the other end. The source line steps from 0 to the voltage vs with the bit line discharged.

S = rb + r + rl is the total series resistance. T is the Elmore delay of the current at the amplifier end, T0 its limit for rl → 0 (current sensing) and Tinf its limit for rl → ∞ (voltage sensing). The formulas for T, T0 and Tinf are premises. The final sensed voltage is vs·rl/S.
-/

open Real

namespace ElmoreDelayAndReadSignalOf

/-- With the load resistance set to zero, the delay formula of the loaded line gives the current-sensing delay T0. -/
theorem delay_at_zero_load_eq_current_sensing_limit (rb r cc T0 : ℝ) (hrb : 0 < rb) (hr : 0 < r) (hcc : 0 < cc) (hne : rb + r + 0 ≠ 0)
    (eT0 : T0 = cc * (r * rb / 2 + r ^ 2 / 6) / (rb + r)) :
    cc * (rb * 0 + r * (rb + 0) / 2 + r ^ 2 / 6) / (rb + r + 0) = T0 := by
  subst eT0
  ring

/-- The current-sensing delay T0 is smaller than half the product of line resistance and line capacitance by cc·r²/(3(rb + r)). -/
theorem half_rc_sub_current_sensing_delay (rb r cc T0 : ℝ) (hrb : 0 < rb) (hr : 0 < r) (hcc : 0 < cc)
    (eT0 : T0 = cc * (r * rb / 2 + r ^ 2 / 6) / (rb + r)) :
    r * cc / 2 - T0 = cc * r ^ 2 / (3 * (rb + r)) := by
  subst eT0
  field_simp
  ring

/-- The voltage-sensing delay Tinf exceeds the current-sensing delay T0 by cc·(rb² + rb·r + r²/3)/(rb + r). -/
theorem voltage_sensing_delay_sub_current_sensing_delay (rb r cc T0 Tinf : ℝ) (hrb : 0 < rb) (hr : 0 < r) (hcc : 0 < cc)
    (eT0 : T0 = cc * (r * rb / 2 + r ^ 2 / 6) / (rb + r)) (eTinf : Tinf = cc * (rb + r / 2)) :
    Tinf - T0 = cc * (rb ^ 2 + rb * r + r ^ 2 / 3) / (rb + r) := by
  subst eTinf eT0
  field_simp
  ring

/-- The delay T equals the current-sensing delay T0 plus the fraction rl/S of the difference between the two limits Tinf and T0. -/
theorem delay_eq_interpolation_between_limits (rb rl r cc S T T0 Tinf : ℝ) (hrb : 0 < rb) (hrl : 0 < rl) (hr : 0 < r) (hcc : 0 < cc)
    (eS : S = rb + r + rl) (eT : T = cc * (rb * rl + r * (rb + rl) / 2 + r ^ 2 / 6) / S)
    (eT0 : T0 = cc * (r * rb / 2 + r ^ 2 / 6) / (rb + r)) (eTinf : Tinf = cc * (rb + r / 2)) :
    T0 + rl * (Tinf - T0) / S = T := by
  subst eTinf eT0 eT eS
  field_simp
  ring

/-- For a load resistance equal to rb + r, the delay formula gives the mean of the current-sensing and voltage-sensing delays. -/
theorem delay_at_crossover_load_eq_mean_of_limits (rb r cc T0 Tinf : ℝ) (hrb : 0 < rb) (hr : 0 < r) (hcc : 0 < cc)
    (eT0 : T0 = cc * (r * rb / 2 + r ^ 2 / 6) / (rb + r)) (eTinf : Tinf = cc * (rb + r / 2)) :
    cc * (rb * (rb + r) + r * (rb + (rb + r)) / 2 + r ^ 2 / 6) / (rb + r + (rb + r)) = (T0 + Tinf) / 2 := by
  subst eTinf eT0
  field_simp
  ring

/-- The derivative of the final sensed voltage with respect to the cell resistance rb, at fixed vs, r and rl, is −vs·rl/S². -/
theorem deriv_sensed_voltage_wrt_cell_resistance (rb rl r vs S : ℝ) (hrb : 0 < rb) (hrl : 0 < rl) (hr : 0 < r) (hvs : 0 < vs)
    (eS : S = rb + r + rl) :
    deriv (fun rb ↦ vs * rl / (rb + r + rl)) rb = (-vs) * rl / S ^ 2 := by
  subst eS
  have hder : HasDerivAt (fun rb ↦ vs * rl / (rb + r + rl)) _ rb :=
    (hasDerivAt_const _ (vs * rl)).fun_div (((hasDerivAt_id' _).add_const r).add_const rl) (by positivity)
  rw [hder.deriv]
  ring

/-- For a load resistance equal to rb + r, the magnitude vs·rl/S² of the sensed voltage's sensitivity to cell resistance equals vs/(4(rb + r)). -/
theorem voltage_sensitivity_at_crossover_load (rb r vs : ℝ) (hrb : 0 < rb) (hr : 0 < r) (hvs : 0 < vs) :
    vs * (rb + r) / (rb + r + (rb + r)) ^ 2 = vs / (4 * (rb + r)) := by
  field_simp
  ring

/-- The derivative of the load factor rl/S² with respect to the load resistance rl, at fixed rb and r, is (rb + r − rl)/S³. -/
theorem deriv_load_factor_wrt_load_resistance (rb rl r S : ℝ) (hrb : 0 < rb) (hrl : 0 < rl) (hr : 0 < r) (eS : S = rb + r + rl) :
    deriv (fun rl ↦ rl / (rb + r + rl) ^ 2) rl = (rb + r - rl) / S ^ 3 := by
  subst eS
  have hder : HasDerivAt (fun rl ↦ rl / (rb + r + rl) ^ 2) _ rl :=
    (hasDerivAt_id' _).fun_div (((hasDerivAt_id' _).const_add (rb + r)).fun_pow 2) (by positivity)
  rw [hder.deriv]
  field_simp
  ring

end ElmoreDelayAndReadSignalOf
